import Mathlib

/-!
# Boundary conditions for the potential in a trap-rich silicon layer

A silicon layer fills 0 < z < d, with an oxide at z < 0. A positive charge in the oxide or at the interface sends all its flux into the silicon. Traps with a constant density of states g per volume and energy carry all the space charge in the layer. The potential, counted from its value in the locally neutral layer, is taken as ψ(z) = (s0·L/ep)·cosh((d − z)/L)/sinh(d/L). Here d is the thickness of the layer, s0 the positive charge per area, ep the permittivity of the layer, and L = √(ep/(q²g)) the screening length, with q the elementary charge. The theorems concern the derivative of ψ with respect to z at the two faces of the layer.
-/

open Real

namespace BoundaryConditionsForThePotentialIn

/-- The derivative of the potential with respect to z is zero at the far side z = d, so there is no electric field there. -/
theorem field_zero_at_far_side (d L s0 ep : ℝ) (hd : 0 < d) (hL : 0 < L) (hs0 : 0 < s0) (hep : 0 < ep) :
    deriv (fun z ↦ s0 * L / ep * cosh ((d - z) / L) / sinh (d / L)) d = 0 := by
  have hder : HasDerivAt (fun z ↦ s0 * L / ep * cosh ((d - z) / L) / sinh (d / L)) _ d :=
    ((((hasDerivAt_id' _).const_sub d).div_const L).cosh.const_mul (s0 * L / ep)).div_const (sinh (d / L))
  rw [hder.deriv]
  norm_num

/-- At the oxide interface z = 0, the permittivity times the negative derivative of the potential equals the charge per area s0, as Gauss's law requires. -/
theorem gauss_law_at_oxide_interface (d L s0 ep : ℝ) (hd : 0 < d) (hL : 0 < L) (hs0 : 0 < s0) (hep : 0 < ep) :
    (-ep) * deriv (fun z ↦ s0 * L / ep * cosh ((d - z) / L) / sinh (d / L)) 0 = s0 := by
  have hder : HasDerivAt (fun z ↦ s0 * L / ep * cosh ((d - z) / L) / sinh (d / L)) _ 0 :=
    ((((hasDerivAt_id' _).const_sub d).div_const L).cosh.const_mul (s0 * L / ep)).div_const (sinh (d / L))
  rw [hder.deriv]
  field_simp
  ring

end BoundaryConditionsForThePotentialIn
